import Mathlib

/-!
# Faraday rotation and dichroism at a single narrow X-ray line

A linearly polarised X-ray beam travels a distance d along the magnetisation of a medium with linear, local response, relative permeability 1 and rotational symmetry about the beam. Reflections are neglected. Apart from a common complex factor, the transmitted field is the incident field turned through a complex angle θ + iη. Here θ is the rotation of the polarisation ellipse's major axis, and tanh η is its signed axis ratio.

The circular dichroism Δμ, the difference of the two circular absorption coefficients (μ₊ − μ₋), is a single narrow Lorentzian line, and P ≠ 0 is the value of Δμ·d at its centre. Close to the line, θ = (P/4)·y/(1 + y²) and η = −(P/4)/(1 + y²), where y is the angular frequency measured from the line centre, divided by the half-width at half-maximum.
-/

open Real

namespace FaradayRotationAndDichroismAtA

/-- The derivative of the rotation line shape y/(1 + y²) with respect to the scaled detuning y is (1 − y²)/(1 + y²)². -/
theorem deriv_rotation_line_shape (y : ℝ) (hne : 1 + y ^ 2 ≠ 0) (hne1 : (1 + y ^ 2) ^ 2 ≠ 0) :
    deriv (fun y ↦ y / (1 + y ^ 2)) y = (1 - y ^ 2) / (1 + y ^ 2) ^ 2 := by
  have hder : HasDerivAt (fun y ↦ y / (1 + y ^ 2)) _ y :=
    (hasDerivAt_id' _).fun_div (((hasDerivAt_id' _).fun_pow 2).const_add 1) hne
  rw [hder.deriv]
  ring

/-- For every scaled detuning y, the point (θ/P, η/P) lies on the circle of radius 1/8 centred at (0, −1/8). -/
theorem complex_rotation_angle_on_circle (y : ℝ) (hne : 4 * (1 + y ^ 2) ≠ 0) :
    (y / (4 * (1 + y ^ 2))) ^ 2 + ((-1) / (4 * (1 + y ^ 2)) + 1 / 8) ^ 2 = 1 / 64 := by
  field_simp
  ring

end FaradayRotationAndDichroismAtA
